import Mathlib

/-!
# Sensitivity of the three NF₃ stripping steps to the outflow readings of a stirred reactor

A steady, perfectly stirred reactor is fed with NF₃ and inert argon. Three irreversible first-order steps, NF₃ → NF₂ → NF → N, each release one F atom. There are no other reactions or wall losses, and the outflow has the composition of the contents.

Per NF₃ molecule fed, the outflows of NF₃, NF₂ and F are the readings xa, xb and xY (the fluorine yield); those of NF and N are cs and ws. U1s, U2s and U3s are the rate constants of the three steps, each multiplied by the residence time.

The steady-state balances give the following relations, taken as hypotheses:
cs = 3−3·xa−2·xb−xY,
ws = xY−2+2·xa+xb,
U1s = (1−xa)/xa,
U2s = (1−xa−xb)/xb,
U3s = ws/cs.

A logarithmic derivative is the derivative of a quantity divided by that quantity. It gives the first-order relative change per unit error in one reading.
-/

open Real

namespace SensitivityOfTheThreeNfStripping

/-- The logarithmic derivative of U1s = (1 − xa)/xa with respect to the NF₃ outflow xa is −1/(xa·(1 − xa)). -/
theorem step1_log_derivative_wrt_nf3_outflow (xa U1s : ℝ) (hxa : 0 < xa) (hne : U1s ≠ 0) (hne1 : xa * (1 - xa) ≠ 0)
    (eU1s : U1s = (1 - xa) / xa) :
    deriv (fun xa ↦ (1 - xa) / xa) xa / U1s = (-1) / (xa * (1 - xa)) := by
  subst eU1s
  have hder : HasDerivAt (fun xa ↦ (1 - xa) / xa) _ xa :=
    ((hasDerivAt_id' _).const_sub 1).fun_div (hasDerivAt_id' _) (by positivity)
  rw [hder.deriv]
  field_simp
  ring

/-- At fixed NF₂ outflow xb, the logarithmic derivative of U2s = (1 − xa − xb)/xb with respect to the NF₃ outflow xa is −1/(1 − xa − xb). -/
theorem step2_log_derivative_wrt_nf3_outflow (xa xb U2s : ℝ) (hxa : 0 < xa) (hxb : 0 < xb) (hne : U2s ≠ 0) (hne1 : 1 - xa - xb ≠ 0)
    (eU2s : U2s = (1 - xa - xb) / xb) :
    deriv (fun xa ↦ (1 - xa - xb) / xb) xa / U2s = (-1) / (1 - xa - xb) := by
  subst eU2s
  have hder : HasDerivAt (fun xa ↦ (1 - xa - xb) / xb) _ xa :=
    (((hasDerivAt_id' _).const_sub 1).sub_const xb).div_const xb
  rw [hder.deriv]
  field_simp

/-- At fixed NF₃ outflow xa, the logarithmic derivative of U2s = (1 − xa − xb)/xb with respect to the NF₂ outflow xb is −1/(1 − xa − xb) − 1/xb. -/
theorem step2_log_derivative_wrt_nf2_outflow (xa xb U2s : ℝ) (hxa : 0 < xa) (hxb : 0 < xb) (hne : U2s ≠ 0) (hne1 : 1 - xa - xb ≠ 0)
    (eU2s : U2s = (1 - xa - xb) / xb) :
    deriv (fun xb ↦ (1 - xa - xb) / xb) xb / U2s = (-1) / (1 - xa - xb) - 1 / xb := by
  subst eU2s
  have hder : HasDerivAt (fun xb ↦ (1 - xa - xb) / xb) _ xb :=
    ((hasDerivAt_id' _).const_sub (1 - xa)).fun_div (hasDerivAt_id' _) (by positivity)
  rw [hder.deriv]
  field_simp

/-- At fixed NF₃ outflow xa and fluorine yield xY, the logarithmic derivative of U3s = ws/cs with respect to the NF₂ outflow xb is 1/ws + 2/cs. -/
theorem step3_log_derivative_wrt_nf2_outflow (xa xb xY cs ws U3s : ℝ) (hxa : 0 < xa) (hxb : 0 < xb) (hxY : 0 < xY) (hne : cs ≠ 0)
    (hne1 : U3s ≠ 0) (hne2 : 3 - 3 * xa - 2 * xb - xY ≠ 0) (hne3 : ws ≠ 0)
    (ecs : cs = 3 - 3 * xa - 2 * xb - xY) (ews : ws = xY - 2 + 2 * xa + xb)
    (eU3s : U3s = ws / cs) :
    deriv (fun xb ↦ (xY - 2 + 2 * xa + xb) / (3 - 3 * xa - 2 * xb - xY)) xb / U3s = 1 / ws + 2 / cs := by
  subst eU3s ews ecs
  have hder : HasDerivAt (fun xb ↦ (xY - 2 + 2 * xa + xb) / (3 - 3 * xa - 2 * xb - xY)) _ xb :=
    ((hasDerivAt_id' _).const_add (xY - 2 + 2 * xa)).fun_div ((((hasDerivAt_id' _).const_mul 2).const_sub (3 - 3 * xa)).sub_const xY) hne2
  rw [hder.deriv]
  grind

/-- At fixed NF₃ and NF₂ outflows xa and xb, the logarithmic derivative of U3s = ws/cs with respect to the fluorine yield xY is 1/ws + 1/cs. -/
theorem step3_log_derivative_wrt_fluorine_yield (xa xb xY cs ws U3s : ℝ) (hxa : 0 < xa) (hxb : 0 < xb) (hxY : 0 < xY) (hne : cs ≠ 0)
    (hne1 : U3s ≠ 0) (hne2 : 3 - 3 * xa - 2 * xb - xY ≠ 0) (hne3 : ws ≠ 0)
    (ecs : cs = 3 - 3 * xa - 2 * xb - xY) (ews : ws = xY - 2 + 2 * xa + xb)
    (eU3s : U3s = ws / cs) :
    deriv (fun xY ↦ (xY - 2 + 2 * xa + xb) / (3 - 3 * xa - 2 * xb - xY)) xY / U3s = 1 / ws + 1 / cs := by
  subst eU3s ews ecs
  have hder : HasDerivAt (fun xY ↦ (xY - 2 + 2 * xa + xb) / (3 - 3 * xa - 2 * xb - xY)) _ xY :=
    ((((hasDerivAt_id' _).sub_const 2).add_const (2 * xa)).add_const xb).fun_div ((hasDerivAt_id' _).const_sub (3 - 3 * xa - 2 * xb)) hne2
  rw [hder.deriv]
  grind

end SensitivityOfTheThreeNfStripping
